import Mathlib

/-!
# Stationary balances for the water-gas shift on a pair of sites

The water-gas shift CO + H₂O → CO₂ + H₂ is modelled on two neighbouring, isolated sites of a Pt(111) surface. An asterisk marks an empty site or an adsorbed species. The positive rate constants, with gas pressures absorbed, belong to these steps:
x1: CO(g) + * → CO*
x2: CO* → CO(g) + *
x3: H₂O(g) + * → O* + H₂(g)
x4: O* + H₂(g) → H₂O(g) + *
x5: CO* + O* → CO₂(g) + 2*

The stationary probabilities, each divided by that of the empty pair, are wC for one CO* and an empty site, wO for one O* and an empty site, and wX for one CO* and one O*. The premises are explicit formulas for wX, wC and wO, where sg abbreviates 1/(x2 + x3) + 1/(x1 + x4).
-/

open Real

namespace StationaryBalancesForTheWaterGas

/-- The given weights satisfy the stationary balance of the pair holding one CO* and one O*. Its loss by CO desorption, by removal of O* with H₂ and by CO₂ formation equals its gain by water splitting next to CO* and by CO adsorption next to O*. -/
theorem mixed_pair_gain_eq_loss (x1 x2 x3 x4 x5 sg wX wC wO : ℝ) (hx1 : 0 < x1) (hx2 : 0 < x2) (hx3 : 0 < x3)
    (hx4 : 0 < x4) (hx5 : 0 < x5) (esg : sg = 1 / (x2 + x3) + 1 / (x1 + x4))
    (ewX : wX = 2 * x1 * x3 * sg / (x5 + x2 * x4 * sg))
    (ewC : wC = (2 * x1 + x4 * wX) / (x2 + x3)) (ewO : wO = (2 * x3 + x2 * wX) / (x1 + x4)) :
    (x2 + x4 + x5) * wX = x3 * wC + x1 * wO := by
  subst ewO ewC ewX esg
  field_simp
  ring

/-- The given weights satisfy the stationary balance of the empty pair. Its loss by CO adsorption and water splitting on either site equals its gain by CO desorption, by removal of O* with H₂ and by CO₂ formation. -/
theorem empty_pair_loss_eq_gain (x1 x2 x3 x4 x5 sg wX wC wO : ℝ) (hx1 : 0 < x1) (hx2 : 0 < x2) (hx3 : 0 < x3)
    (hx4 : 0 < x4) (hx5 : 0 < x5) (esg : sg = 1 / (x2 + x3) + 1 / (x1 + x4))
    (ewX : wX = 2 * x1 * x3 * sg / (x5 + x2 * x4 * sg))
    (ewC : wC = (2 * x1 + x4 * wX) / (x2 + x3)) (ewO : wO = (2 * x3 + x2 * wX) / (x1 + x4)) :
    2 * x1 + 2 * x3 = x2 * wC + x4 * wO + x5 * wX := by
  subst ewO ewC ewX esg
  field_simp
  ring

end StationaryBalancesForTheWaterGas
